import Mathlib

/-!
# Interface charging time of two GaN layers at fixed voltage

An undoped GaN channel (layer 1) lies on carbon-doped GaN (layer 2), between two equipotential planes held at a fixed voltage. Each layer has a neutral interior and a constant conductivity, and the polarisation is taken as equal on both sides of the interface. Layers 1 and 2 have permittivities e1 and e2, conductivities g1 and g2, and thicknesses t1 and t2, all positive. The charge at the interface approaches its steady state exponentially with the time constant tau, for which the formula tau = (e1·t2 + e2·t1)/(g1·t2 + g2·t1) is a premise. The ratios e1/g1 and e2/g2 are the relaxation times of the isolated layers.
-/

open Real

namespace InterfaceChargingTimeOfTwoGan

/-- The interface charging time minus the relaxation time of isolated layer 2 equals t2·(e1·g2 − e2·g1) / (g2·(g1·t2 + g2·t1)). -/
theorem charging_time_sub_layer_two_relaxation_time (e1 e2 g1 g2 t1 t2 tau : ℝ) (he1 : 0 < e1) (he2 : 0 < e2) (hg1 : 0 < g1) (hg2 : 0 < g2)
    (ht1 : 0 < t1) (ht2 : 0 < t2) (etau : tau = (e1 * t2 + e2 * t1) / (g1 * t2 + g2 * t1)) :
    tau - e2 / g2 = t2 * (e1 * g2 - e2 * g1) / (g2 * (g1 * t2 + g2 * t1)) := by
  subst etau
  field_simp
  ring

/-- The interface charging time minus the relaxation time of isolated layer 1 equals t1·(e2·g1 − e1·g2) / (g1·(g1·t2 + g2·t1)). -/
theorem charging_time_sub_layer_one_relaxation_time (e1 e2 g1 g2 t1 t2 tau : ℝ) (he1 : 0 < e1) (he2 : 0 < e2) (hg1 : 0 < g1) (hg2 : 0 < g2)
    (ht1 : 0 < t1) (ht2 : 0 < t2) (etau : tau = (e1 * t2 + e2 * t1) / (g1 * t2 + g2 * t1)) :
    tau - e1 / g1 = t1 * (e2 * g1 - e1 * g2) / (g1 * (g1 * t2 + g2 * t1)) := by
  subst etau
  field_simp
  ring

end InterfaceChargingTimeOfTwoGan
